import Mathlib

/-!
# Stiffness ratio and energy offset from three averages of the energy difference between two potentials

Classical nuclei are sampled in the mixed potential U_λ = U₀ + λ(U₁ − U₀) at temperature T. Both potentials are taken as harmonic in the same normal coordinates. Going from U₀ to U₁ multiplies the stiffness of m coordinates per atom by 1 + q, leaves the others unchanged and adds a constant offset c per atom. The mean of U₁ − U₀ per atom is then g(λ) = c + (m k_BT/2) · q/(1 + λq), with k_B the Boltzmann constant.

The symbols x0, xh and x1 are the means g(0), g(1/2) and g(1), all taken as positive. In this model the stiffness ratio 1 + q is rr = (x0 − xh)/(xh − x1), and the offset is c = x0 − (x0 − xh)(x0 − x1)/(x0 − 2xh + x1).
-/

open Real

namespace StiffnessRatioAndEnergyOffsetFrom

/-- For q > 0, the drop of the mean energy difference per atom from λ = 0 to λ = 1/2, in units of m k_BT/2, is q²/(q + 2). -/
theorem mean_drop_first_half (q : ℝ) (hq : 0 < q) :
    q - q / (1 + q / 2) = q ^ 2 / (q + 2) := by
  field_simp
  ring

/-- For q > 0, the drop of the mean energy difference per atom from λ = 1/2 to λ = 1, in units of m k_BT/2, is q²/((1 + q)(q + 2)). -/
theorem mean_drop_second_half (q : ℝ) (hq : 0 < q) :
    q / (1 + q / 2) - q / (1 + q) = q ^ 2 / ((1 + q) * (q + 2)) := by
  field_simp
  ring

/-- The derivative of the stiffness ratio with respect to the mean at λ = 1/2, with the other two means fixed, is −(1 + rr)/(xh − x1). -/
theorem deriv_stiffness_ratio_wrt_midpoint_mean (x0 xh x1 rr : ℝ) (hx0 : 0 < x0) (hxh : 0 < xh) (hx1 : 0 < x1) (hne : xh - x1 ≠ 0)
    (err : rr = (x0 - xh) / (xh - x1)) :
    deriv (fun xh ↦ (x0 - xh) / (xh - x1)) xh = (-(1 + rr)) / (xh - x1) := by
  subst err
  have hder : HasDerivAt (fun xh ↦ (x0 - xh) / (xh - x1)) _ xh :=
    ((hasDerivAt_id' _).const_sub x0).fun_div ((hasDerivAt_id' _).sub_const x1) hne
  rw [hder.deriv]
  field_simp
  ring

/-- The derivative of the stiffness ratio with respect to the mean at λ = 1, with the other two means fixed, is rr/(xh − x1). -/
theorem deriv_stiffness_ratio_wrt_final_mean (x0 xh x1 rr : ℝ) (hx0 : 0 < x0) (hxh : 0 < xh) (hx1 : 0 < x1) (hne : xh - x1 ≠ 0)
    (err : rr = (x0 - xh) / (xh - x1)) :
    deriv (fun x1 ↦ (x0 - xh) / (xh - x1)) x1 = rr / (xh - x1) := by
  subst err
  have hder : HasDerivAt (fun x1 ↦ (x0 - xh) / (xh - x1)) _ x1 :=
    (hasDerivAt_const _ (x0 - xh)).fun_div ((hasDerivAt_id' _).const_sub xh) hne
  rw [hder.deriv]
  field_simp
  ring

/-- For a stiffness ratio other than 1, the derivative of the offset with respect to the mean at λ = 0, with the other two means fixed, is 2/(rr − 1)². -/
theorem deriv_offset_wrt_initial_mean (x0 xh x1 rr : ℝ) (hx0 : 0 < x0) (hxh : 0 < xh) (hx1 : 0 < x1) (hne : xh - x1 ≠ 0)
    (hne1 : x0 - 2 * xh + x1 ≠ 0) (hne2 : (rr - 1) ^ 2 ≠ 0)
    (err : rr = (x0 - xh) / (xh - x1)) :
    deriv (fun x0 ↦ x0 - (x0 - xh) * (x0 - x1) / (x0 - 2 * xh + x1)) x0 = 2 / (rr - 1) ^ 2 := by
  subst err
  have hder : HasDerivAt (fun x0 ↦ x0 - (x0 - xh) * (x0 - x1) / (x0 - 2 * xh + x1)) _ x0 :=
    (hasDerivAt_id' _).fun_sub ((((hasDerivAt_id' _).sub_const xh).fun_mul ((hasDerivAt_id' _).sub_const x1)).fun_div (((hasDerivAt_id' _).sub_const (2 * xh)).add_const x1) hne1)
  rw [hder.deriv]
  grind

/-- For a stiffness ratio other than 1, the derivative of the offset with respect to the mean at λ = 1/2, with the other two means fixed, is −(rr + 1)²/(rr − 1)². -/
theorem deriv_offset_wrt_midpoint_mean (x0 xh x1 rr : ℝ) (hx0 : 0 < x0) (hxh : 0 < xh) (hx1 : 0 < x1) (hne : xh - x1 ≠ 0)
    (hne1 : x0 - 2 * xh + x1 ≠ 0) (hne2 : (rr - 1) ^ 2 ≠ 0)
    (err : rr = (x0 - xh) / (xh - x1)) :
    deriv (fun xh ↦ x0 - (x0 - xh) * (x0 - x1) / (x0 - 2 * xh + x1)) xh = (-(rr + 1) ^ 2) / (rr - 1) ^ 2 := by
  subst err
  have hder : HasDerivAt (fun xh ↦ x0 - (x0 - xh) * (x0 - x1) / (x0 - 2 * xh + x1)) _ xh :=
    ((((hasDerivAt_id' _).const_sub x0).mul_const (x0 - x1)).fun_div ((((hasDerivAt_id' _).const_mul 2).const_sub x0).add_const x1) hne1).const_sub x0
  rw [hder.deriv]
  grind

/-- For a stiffness ratio other than 1, the derivative of the offset with respect to the mean at λ = 1, with the other two means fixed, is 2rr²/(rr − 1)². -/
theorem deriv_offset_wrt_final_mean (x0 xh x1 rr : ℝ) (hx0 : 0 < x0) (hxh : 0 < xh) (hx1 : 0 < x1) (hne : xh - x1 ≠ 0)
    (hne1 : x0 - 2 * xh + x1 ≠ 0) (hne2 : (rr - 1) ^ 2 ≠ 0)
    (err : rr = (x0 - xh) / (xh - x1)) :
    deriv (fun x1 ↦ x0 - (x0 - xh) * (x0 - x1) / (x0 - 2 * xh + x1)) x1 = 2 * rr ^ 2 / (rr - 1) ^ 2 := by
  subst err
  have hder : HasDerivAt (fun x1 ↦ x0 - (x0 - xh) * (x0 - x1) / (x0 - 2 * xh + x1)) _ x1 :=
    ((((hasDerivAt_id' _).const_sub x0).const_mul (x0 - xh)).fun_div ((hasDerivAt_id' _).const_add (x0 - 2 * xh)) hne1).const_sub x0
  rw [hder.deriv]
  field_simp
  ring

end StiffnessRatioAndEnergyOffsetFrom
